import Mathlib

/-!
# Oxidant diffusion under a gate edge

An oxide layer of thickness H lies between silicon at Z = 0 and an impermeable, non-reacting gate at Z = H. Oxidant enters at the gate edge, diffuses steadily under the gate and is consumed at the silicon with flux k times concentration. Y is the distance from the edge under the gate, and Z is the height above the silicon. Far from the edge, the concentration is proportional to exp(−Y/L) cos((H − Z)/L), with decay length L.

A simpler model divides the oxide into two layers of thickness H/2, each with one concentration. The flux between them is D/H times their concentration difference, where D is the oxidant diffusivity. Here b = kH/D, and g is the ratio of the silicon-side to the gate-side concentration in the slower-decaying mode. The squared ratio of H to this mode's decay length is 2(1 − g).
-/

open Real

namespace OxidantDiffusionUnderAGateEdge

/-- The derivative of the concentration profile exp(−Y/L) cos((H − Z)/L) with respect to the height Z is zero at the gate face, Z = H. -/
theorem normal_derivative_zero_at_gate (Y L H : ℝ) (hY : 0 < Y) (hL : 0 < L) (hH : 0 < H) :
    deriv (fun Z ↦ exp ((-Y) / L) * cos ((H - Z) / L)) H = 0 := by
  have hder : HasDerivAt (fun Z ↦ exp ((-Y) / L) * cos ((H - Z) / L)) _ H :=
    (((hasDerivAt_id' _).const_sub H).div_const L).cos.const_mul (exp ((-Y) / L))
  rw [hder.deriv]
  norm_num

/-- With g = (√(b² + 4) − b)/2, the squared ratio of oxide thickness to the longer decay length in the two-layer model, 2(1 − g), equals 2 + b − √(b² + 4). -/
theorem two_layer_sq_thickness_to_decay_length (b g : ℝ) (hb : 0 < b) (eg : g = (√(b ^ 2 + 4) - b) / 2) :
    2 * (1 - g) = 2 + b - √(b ^ 2 + 4) := by
  subst eg
  ring

end OxidantDiffusionUnderAGateEdge
